import Mathlib

/-!
# Configuration weights in a two-configuration description of a two-electron bond

Two electrons move between two identical cores, each carrying one real s function. These functions combine into an even orbital g and an odd orbital u. The even singlet is Ψ = c₁Φ₁ + c₂Φ₂, with Φ₁ = g(1)g(2), Φ₂ = u(1)u(2) and real coefficients obeying c₁² + c₂² = 1. The Hamiltonian matrix has diagonal elements H₁₁, H₂₂ and coupling K = H₁₂ = (gu|gu) > 0.

In the theorems, kk is K, dd is Δ = (H₂₂ − H₁₁)/2, and Wsym is W = √(Δ² + K²), half the gap between the two energy roots. The symbol qsym is the ratio q = c₂/c₁ for the lower root; its value q = −K/(Δ + W) is taken as a premise. By normalization, c₁² = 1/(1 + q²) and 2c₁c₂ = 2q/(1 + q²). The denominators Δ + W, 1 + q² and W are assumed nonzero.
-/

open Real

namespace ConfigurationWeightsInATwoConfiguration

/-- For the coefficient ratio q = −K/(Δ + W), the weight c₁² = 1/(1 + q²) of the configuration with both electrons in the even orbital equals (1 + Δ/W)/2. -/
theorem weight_of_doubly_occupied_even_orbital (kk dd Wsym qsym : ℝ) (hkk : 0 < kk) (hne : dd + Wsym ≠ 0) (hne1 : 1 + qsym ^ 2 ≠ 0)
    (hne2 : Wsym ≠ 0) (eWsym : Wsym = √(dd ^ 2 + kk ^ 2))
    (eqsym : qsym = (-kk) / (dd + Wsym)) :
    1 / (1 + qsym ^ 2) = (1 + dd / Wsym) / 2 := by
  subst eqsym eWsym
  grind

/-- For the coefficient ratio q = −K/(Δ + W), the weight 2c₁c₂ = 2q/(1 + q²) of the coupling between the two configurations equals −K/W. -/
theorem weight_of_coupling_term (kk dd Wsym qsym : ℝ) (hkk : 0 < kk) (hne : dd + Wsym ≠ 0) (hne1 : 1 + qsym ^ 2 ≠ 0)
    (hne2 : Wsym ≠ 0) (eWsym : Wsym = √(dd ^ 2 + kk ^ 2))
    (eqsym : qsym = (-kk) / (dd + Wsym)) :
    2 * qsym / (1 + qsym ^ 2) = (-kk) / Wsym := by
  subst eqsym eWsym
  grind

end ConfigurationWeightsInATwoConfiguration
